import Mathlib

/-!
# Ω = 1 weights and predissociation widths of the fine-structure levels of a ³Σ⁻ state

A diatomic ³Σ⁻ state with Hamiltonian B·N² + 2L(S_z² − 2/3) has levels F1, F2, F3 for each total angular momentum J ≥ 1. B is the rotational constant, L the spin splitting constant λ (here positive), S the spin, N = J − S, and Ω the axial projection of J. Write x = J(J+1), dl = L − B and Dd = √(dl² + 4B²x), half the F1–F3 spacing. The probabilities of Ω = ±1 are taken as given: ws = (Dd − dl)/(2Dd) for F1, 1 for F2, and wt = (Dd + dl)/(2Dd) for F3.

Spin–orbit coupling to a repulsive state causes predissociation. Ga and Gb are the widths of the Ω = 0 and Ω = ±1 basis states, assumed common to the three levels. By the golden rule, a level with Ω = ±1 probability w has width w·Gb + (1 − w)·Ga.
-/

open Real

namespace WeightsAndPredissociationWidthsOfThe

/-- The Ω = ±1 weight of F1, ws = (Dd − dl)/(2Dd), equals 4B²x/[2Dd(Dd + dl)]. -/
theorem f1_omega_one_weight_as_quotient (J B L dl x Dd ws : ℝ) (hJ : 0 < J) (hB : 0 < B) (hL : 0 < L) (hne : 2 * Dd ≠ 0)
    (hne1 : 2 * Dd * (Dd + dl) ≠ 0) (edl : dl = L - B) (ex : x = J * (J + 1))
    (eDd : Dd = √(dl ^ 2 + 4 * B ^ 2 * x)) (ews : ws = (Dd - dl) / (2 * Dd)) :
    ws = 4 * B ^ 2 * x / (2 * Dd * (Dd + dl)) := by
  subst ews eDd ex edl
  grind

/-- The sum of the F1 and F3 widths, divided by the F2 width Gb, minus 1, equals the ratio Ga/Gb of the Ω = 0 width to the Ω = ±1 width. This holds for any positive spin splitting constant L. -/
theorem basis_width_ratio_from_level_widths (J B L Ga Gb dl x Dd ws wt : ℝ) (hJ : 0 < J) (hB : 0 < B) (hL : 0 < L) (hGa : 0 < Ga)
    (hGb : 0 < Gb) (hne : 2 * Dd ≠ 0) (edl : dl = L - B) (ex : x = J * (J + 1))
    (eDd : Dd = √(dl ^ 2 + 4 * B ^ 2 * x)) (ews : ws = (Dd - dl) / (2 * Dd))
    (ewt : wt = (Dd + dl) / (2 * Dd)) :
    (ws * Gb + (1 - ws) * Ga + wt * Gb + (1 - wt) * Ga) / Gb - 1 = Ga / Gb := by
  subst ewt ews eDd ex edl
  field_simp
  ring

end WeightsAndPredissociationWidthsOfThe
